import Mathlib

/-!
# Two-level factorial and one-factor-at-a-time plans: run ratios and effects

A response depends on k factors, each set to a low or a high level. A one-factor-at-a-time plan has a baseline and k settings that each change one factor. Its run ratio is its number of runs divided by that of a balanced, orthogonal factorial plan with the same variance for each effect, for uncorrelated errors of equal variance and no interactions.

For two factors a and b with an interaction, the expected response is m0 + ea·x/2 + eb·y/2 + eab·x·y/2, where x (for a) and y (for b) are −1 at the low level and +1 at the high level. Here m0 is the mean over the four combinations, ea and eb are the average effects of a and b, and eab is the interaction, all taken as positive. The expected responses are fmm, fmp, fpm and fpp, with a's level first (m low, p high).
-/

open Real

namespace TwoLevelFactorialAndOneFactor

/-- The run ratio for equal replication, (k + 1)/2, minus the ratio for the best allocation with run numbers treated as continuous, (1 + √k)²/4, is (√k − 1)²/4. -/
theorem equal_replication_sub_best_allocation_run_ratio (k : ℝ) (hk : 0 < k) :
    (k + 1) / 2 - (1 + √k) ^ 2 / 4 = (√k - 1) ^ 2 / 4 := by
  grind

/-- Half the difference between the summed expected responses at high a and at low a equals the average effect of a, even with an interaction. -/
theorem factorial_contrast_eq_average_effect (m0 ea eb eab fmm fmp fpm fpp : ℝ) (hm0 : 0 < m0) (hea : 0 < ea) (heb : 0 < eb)
    (heab : 0 < eab) (efmm : fmm = m0 - ea / 2 - eb / 2 + eab / 2)
    (efmp : fmp = m0 - ea / 2 + eb / 2 - eab / 2)
    (efpm : fpm = m0 + ea / 2 - eb / 2 - eab / 2)
    (efpp : fpp = m0 + ea / 2 + eb / 2 + eab / 2) :
    (fpm + fpp - fmm - fmp) / 2 = ea := by
  subst efpp efpm efmp efmm
  ring

/-- When a goes from low to high with b kept low, the expected response changes by the average effect of a minus the interaction. -/
theorem change_at_low_b_eq_effect_sub_interaction (m0 ea eb eab fmm fpm : ℝ) (hm0 : 0 < m0) (hea : 0 < ea) (heb : 0 < eb) (heab : 0 < eab)
    (efmm : fmm = m0 - ea / 2 - eb / 2 + eab / 2)
    (efpm : fpm = m0 + ea / 2 - eb / 2 - eab / 2) :
    fpm - fmm = ea - eab := by
  subst efpm efmm
  ring

/-- Half the difference between the summed expected responses at equal levels of a and b and at opposite levels equals the interaction. -/
theorem factorial_contrast_eq_interaction (m0 ea eb eab fmm fmp fpm fpp : ℝ) (hm0 : 0 < m0) (hea : 0 < ea) (heb : 0 < eb)
    (heab : 0 < eab) (efmm : fmm = m0 - ea / 2 - eb / 2 + eab / 2)
    (efmp : fmp = m0 - ea / 2 + eb / 2 - eab / 2)
    (efpm : fpm = m0 + ea / 2 - eb / 2 - eab / 2)
    (efpp : fpp = m0 + ea / 2 + eb / 2 + eab / 2) :
    (fmm + fpp - fpm - fmp) / 2 = eab := by
  subst efpp efpm efmp efmm
  ring

end TwoLevelFactorialAndOneFactor
